import Mathlib

/-!
# Local scaling exponents of voltage and power for a Joule-heated nanowire

A nanowire with an insulated side wall lies between two electrodes at fixed temperature and is heated by a constant current. Its resistivity, its thermal conductivity k and the thermal boundary conductance G per unit area at each end are constant, and the contacts have no electrical resistance. Length and diameter are both multiplied by the factor sc, while the steady temperature rise at the wire's centre above the electrodes is held fixed. For the reference wire, sc = 1, the length is L and be = 4k/(GL) is the ratio of the temperature jump at the ends to the temperature drop inside the wire.

The voltage V is then proportional to √(sc/(sc + be)) and the electrical power P to sc²/(sc + be). Up to additive constants, ln V and ln P are the functions differentiated below. A local scaling exponent is the derivative of such a logarithm with respect to ln sc, written as sc times the derivative with respect to sc.
-/

open Real

namespace LocalScalingExponentsOfVoltageAnd

/-- The local scaling exponent of the voltage, d ln V/d ln sc, is be/(2(sc + be)). -/
theorem voltage_local_scaling_exponent (sc be : ℝ) (hsc : 0 < sc) (hbe : 0 < be) :
    sc * deriv (fun sc ↦ log (sc / (sc + be)) / 2) sc = be / (2 * (sc + be)) := by
  have hder : HasDerivAt (fun sc ↦ log (sc / (sc + be)) / 2) _ sc :=
    (((hasDerivAt_id' _).fun_div ((hasDerivAt_id' _).add_const be) (by positivity)).log (by positivity)).div_const 2
  rw [hder.deriv]
  field_simp
  ring

/-- The local scaling exponent of the electrical power, d ln P/d ln sc, is 1 + be/(sc + be). -/
theorem power_local_scaling_exponent (sc be : ℝ) (hsc : 0 < sc) (hbe : 0 < be) :
    sc * deriv (fun sc ↦ log sc + log (sc / (sc + be))) sc = 1 + be / (sc + be) := by
  have hder : HasDerivAt (fun sc ↦ log sc + log (sc / (sc + be))) _ sc :=
    ((hasDerivAt_id' _).log (by positivity)).fun_add (((hasDerivAt_id' _).fun_div ((hasDerivAt_id' _).add_const be) (by positivity)).log (by positivity))
  rw [hder.deriv]
  field_simp
  ring

end LocalScalingExponentsOfVoltageAnd
